import Mathlib

/-!
# Energy transfer in an ion–atom collision: extrapolated impulse and Rutherford scattering

An ion of mass a1 and speed v collides elastically and non-relativistically with a free atom of mass a2 at rest. The reduced mass is μ = a1·a2/(a1 + a2). At centre-of-mass angle θ the atom receives the energy Tk = Tmax·sin²(θ/2), where the maximum transfer Tmax is 4·a1·a2/(a1 + a2)² times the ion's kinetic energy a1·v²/2.

In the impulse approximation, q is the momentum transferred along a straight path. Its extrapolation to wide angles assumes sin(θ/2) = q/(2μv).

For a repulsive Coulomb potential V(r) = U₀r₀/r, the Rutherford orbit with impact parameter b is taken as given: tan(θ/2) = bc/b, where bc = U₀r₀/(μv²) is the impact parameter for θ = 90°. Hence b² = bc²·(Tmax/Tk − 1). The differential cross-section dσ/dTk is minus the derivative of the area πb² with respect to Tk at fixed ion energy.
-/

open Real

namespace EnergyTransferInAnIonAtom

/-- With sin(θ/2) set to q/(2μv), the energy transfer Tmax·sin²(θ/2) equals q²/(2·a2), the kinetic energy of the atom with momentum q. -/
theorem extrapolated_impulse_energy_transfer_eq_recoil_energy (a1 a2 v q : ℝ) (ha1 : 0 < a1) (ha2 : 0 < a2) (hv : 0 < v) (hq : 0 < q) :
    4 * a1 * a2 / (a1 + a2) ^ 2 * (a1 * v ^ 2 / 2) * (q * (a1 + a2) / (2 * a1 * a2 * v)) ^ 2 = q ^ 2 / (2 * a2) := by
  field_simp
  ring

/-- For the Rutherford orbit, minus the derivative of the area π·bc²·(Tmax/Tk − 1) with respect to the energy transfer Tk gives the differential cross-section π·bc²·Tmax/Tk². -/
theorem rutherford_cross_section_per_energy_transfer (Tk bc Tmax : ℝ) (hTk : 0 < Tk) (hbc : 0 < bc) (hTmax : 0 < Tmax) :
    -deriv (fun Tk ↦ π * bc ^ 2 * (Tmax / Tk - 1)) Tk = π * bc ^ 2 * Tmax / Tk ^ 2 := by
  have hder : HasDerivAt (fun Tk ↦ π * bc ^ 2 * (Tmax / Tk - 1)) _ Tk :=
    (((hasDerivAt_const _ Tmax).fun_div (hasDerivAt_id' _) (by positivity)).sub_const 1).const_mul (π * bc ^ 2)
  rw [hder.deriv]
  ring

end EnergyTransferInAnIonAtom
